import Mathlib

/-!
# Bonding and antibonding 1s LCAO energies and their united-atom limits

One electron moves in the field of two fixed nuclei, each of charge Z, at distance R. Atomic units are used, and the nuclear repulsion is left out. The trial functions are the normalised sum (bonding) and difference (antibonding) of two 1s functions a and b, one on each nucleus, with exponent ze.

With w = ze·R, the integrals are Sf = ⟨a|b⟩, ze·Kf = ⟨a|1/r_a|b⟩ and ze·Jf = ⟨a|1/r_b|a⟩, where r_a and r_b are the distances of the electron from the nuclei. Haa and Hab are the diagonal and off-diagonal elements of the Hamiltonian. Aplus and Aminus are the kinetic energies of the bonding and antibonding functions divided by ze²; Bplus and Bminus are their potential energies divided by Z·ze.

For R → 0 at fixed ze, the limiting energies are taken as ze²/2 − 2·Z·ze (bonding) and 5·ze²/2 − 2·Z·ze (antibonding).
-/

open Real

namespace BondingAndAntibondingSLcaoEnergies

/-- The bonding energy (Haa + Hab)/(1 + Sf) is the sum of the kinetic energy ze²·Aplus and the potential energy Z·ze·Bplus. -/
theorem bonding_energy_eq_kinetic_add_potential (ze Z w Kf Sf Aplus Jf Bplus Haa Hab : ℝ) (hze : 0 < ze) (hZ : 0 < Z) (hw : 0 < w)
    (eKf : Kf = exp (-w) * (1 + w)) (eSf : Sf = exp (-w) * (1 + w + w ^ 2 / 3))
    (eAplus : Aplus = (1 / 2 + Kf - Sf / 2) / (1 + Sf))
    (eJf : Jf = 1 / w - exp ((-2) * w) * (1 + 1 / w))
    (eBplus : Bplus = (-(1 + Jf + 2 * Kf)) / (1 + Sf))
    (eHaa : Haa = ze ^ 2 / 2 - Z * ze * (1 + Jf))
    (eHab : Hab = (-ze ^ 2) * Sf / 2 + ze ^ 2 * Kf - 2 * Z * ze * Kf) :
    (Haa + Hab) / (1 + Sf) = ze ^ 2 * Aplus + Z * ze * Bplus := by
  subst eHab eHaa eBplus eJf eAplus eSf eKf
  ring

/-- For an overlap different from 1, the antibonding energy (Haa − Hab)/(1 − Sf) is the sum of the kinetic energy ze²·Aminus and the potential energy Z·ze·Bminus. -/
theorem antibonding_energy_eq_kinetic_add_potential (ze Z w Kf Sf Aminus Jf Bminus Haa Hab : ℝ) (hze : 0 < ze) (hZ : 0 < Z) (hw : 0 < w)
    (hne : 1 - Sf ≠ 0) (eKf : Kf = exp (-w) * (1 + w))
    (eSf : Sf = exp (-w) * (1 + w + w ^ 2 / 3))
    (eAminus : Aminus = (1 / 2 - Kf + Sf / 2) / (1 - Sf))
    (eJf : Jf = 1 / w - exp ((-2) * w) * (1 + 1 / w))
    (eBminus : Bminus = (-(1 + Jf - 2 * Kf)) / (1 - Sf))
    (eHaa : Haa = ze ^ 2 / 2 - Z * ze * (1 + Jf))
    (eHab : Hab = (-ze ^ 2) * Sf / 2 + ze ^ 2 * Kf - 2 * Z * ze * Kf) :
    (Haa - Hab) / (1 - Sf) = ze ^ 2 * Aminus + Z * ze * Bminus := by
  subst eHab eHaa eBminus eJf eAminus eSf eKf
  ring

/-- The limiting bonding energy equals (ze − 2·Z)²/2 plus the constant −2·Z². -/
theorem bonding_limit_energy_complete_square (ze Z : ℝ) (hze : 0 < ze) (hZ : 0 < Z) :
    ze ^ 2 / 2 - 2 * Z * ze = (ze - 2 * Z) ^ 2 / 2 - 2 * Z ^ 2 := by
  ring

/-- The limiting antibonding energy equals 5·(ze − 2·Z/5)²/2 plus the constant −2·Z²/5. -/
theorem antibonding_limit_energy_complete_square (ze Z : ℝ) (hze : 0 < ze) (hZ : 0 < Z) :
    5 * ze ^ 2 / 2 - 2 * Z * ze = 5 * (ze - 2 * Z / 5) ^ 2 / 2 - 2 * Z ^ 2 / 5 := by
  ring

end BondingAndAntibondingSLcaoEnergies
